import Mathlib

/-!
# Diamond growth by methyl addition: response to atomic hydrogen and to pressure

Diamond grows from gas with constant concentrations x of atomic hydrogen and y of methyl at the surface. All sites have the same rates. The rates per site are: q1·x for opening a hydrogen-capped site, q2·x for capping an open site, q3·y for methyl landing on an open site, q4 for methyl desorption, and q5·x for irreversible incorporation of an adsorbed methyl's carbon, which leaves an open site. No other reactions occur. The rate constants q1 to q5 and x, y are positive.

The theorems take as given the stationary incorporation rate per site, g = q3·y·q5·x/Ds, where Ds = (1 + q2/q1)(q4 + q5·x) + q3·y. The growth speed is g times the constant ratio of sites per area to carbon atoms per volume of diamond.
-/

open Real

namespace DiamondGrowthByMethylAdditionResponse

/-- Doubling the atomic hydrogen concentration x at fixed methyl concentration and rate constants multiplies the growth rate by 2·Ds/(Ds + (1 + q2/q1)·q5·x). -/
theorem growth_ratio_on_doubling_atomic_hydrogen (q1 q2 q3 q4 q5 x y Ds g : ℝ) (hq1 : 0 < q1) (hq2 : 0 < q2) (hq3 : 0 < q3) (hq4 : 0 < q4)
    (hq5 : 0 < q5) (hx : 0 < x) (hy : 0 < y)
    (eDs : Ds = (1 + q2 / q1) * (q4 + q5 * x) + q3 * y) (eg : g = q3 * y * q5 * x / Ds) :
    q3 * y * q5 * (2 * x) / ((1 + q2 / q1) * (q4 + q5 * (2 * x)) + q3 * y) / g = 2 * Ds / (Ds + (1 + q2 / q1) * q5 * x) := by
  subst eg eDs
  field_simp
  ring

/-- The sum of the logarithmic sensitivities of the growth rate to atomic hydrogen and methyl, (x·∂g/∂x + y·∂g/∂y)/g, equals 1 + (1 + q2/q1)·q4/Ds. For an ideal gas at fixed mole fractions, temperature and rate constants, this sum is the local pressure exponent of the growth rate. -/
theorem local_pressure_exponent_of_growth_rate (q1 q2 q3 q4 q5 x y Ds g : ℝ) (hq1 : 0 < q1) (hq2 : 0 < q2) (hq3 : 0 < q3) (hq4 : 0 < q4)
    (hq5 : 0 < q5) (hx : 0 < x) (hy : 0 < y)
    (eDs : Ds = (1 + q2 / q1) * (q4 + q5 * x) + q3 * y) (eg : g = q3 * y * q5 * x / Ds) :
    (x * deriv (fun x ↦ q3 * y * q5 * x / ((1 + q2 / q1) * (q4 + q5 * x) + q3 * y)) x + y * deriv (fun y ↦ q3 * y * q5 * x / ((1 + q2 / q1) * (q4 + q5 * x) + q3 * y)) y) / g = 1 + (1 + q2 / q1) * q4 / Ds := by
  subst eg eDs
  have hder1 : HasDerivAt (fun x ↦ q3 * y * q5 * x / ((1 + q2 / q1) * (q4 + q5 * x) + q3 * y)) _ x :=
    ((hasDerivAt_id' _).const_mul (q3 * y * q5)).fun_div (((((hasDerivAt_id' _).const_mul q5).const_add q4).const_mul (1 + q2 / q1)).add_const (q3 * y)) (by positivity)
  have hder2 : HasDerivAt (fun y ↦ q3 * y * q5 * x / ((1 + q2 / q1) * (q4 + q5 * x) + q3 * y)) _ y :=
    ((((hasDerivAt_id' _).const_mul q3).mul_const q5).mul_const x).fun_div (((hasDerivAt_id' _).const_mul q3).const_add ((1 + q2 / q1) * (q4 + q5 * x))) (by positivity)
  rw [hder1.deriv, hder2.deriv]
  field_simp
  ring

end DiamondGrowthByMethylAdditionResponse
